import Mathlib

/-!
# Linewidth remainder after feedforward correction at the best gain

A resist line deviates in linewidth from its target by x = ±a, where positive x means too wide. Metrology reads y = x + m with measurement noise m = ±b. The amplitudes a and b are positive lengths, and the signs of x and m are independent and equally likely. The gate trim etch is asked to remove an extra linewidth gs·y beyond its nominal trim. Here gs = a²/(a² + b²) is the constant gain that gives the smallest variance of the final linewidth. The part of the deviation left by this correction, without the noise of the etch step, is the remainder x − gs·y. It is evaluated here for a line that is too wide, x = a, with either sign of the measurement noise.
-/

open Real

namespace LinewidthRemainderAfterFeedforwardCorrectionAt

/-- For linewidth deviation a and measurement noise +b, the reading is a + b and the correction with gain gs leaves the remainder −ab(a − b)/(a² + b²). -/
theorem remainder_of_wide_line_with_positive_noise (a b gs : ℝ) (ha : 0 < a) (hb : 0 < b) (egs : gs = a ^ 2 / (a ^ 2 + b ^ 2)) :
    a - gs * (a + b) = (-a) * b * (a - b) / (a ^ 2 + b ^ 2) := by
  subst egs
  field_simp
  ring

/-- For linewidth deviation a and measurement noise −b, the reading is a − b and the correction with gain gs leaves the remainder ab(a + b)/(a² + b²). -/
theorem remainder_of_wide_line_with_negative_noise (a b gs : ℝ) (ha : 0 < a) (hb : 0 < b) (egs : gs = a ^ 2 / (a ^ 2 + b ^ 2)) :
    a - gs * (a - b) = a * b * (a + b) / (a ^ 2 + b ^ 2) := by
  subst egs
  field_simp
  ring

end LinewidthRemainderAfterFeedforwardCorrectionAt
